import Mathlib

/-!
# Face-temperature correction for a thinned silicon layer heated over a disc

A laterally infinite silicon layer of thickness tt has constant isotropic thermal conductivity kk. A power PP enters one face as a uniform flux qq = PP/(π·aa²) over a disc of radius aa; the rest of that face is adiabatic. The other face is bonded to a heat sink. The coordinate z is the depth below the heated face, and deriv is the derivative with respect to z. For tt ≪ aa and weak cooling through the bond, the steady temperature rise at the disc's centre exceeds the estimate with uniform temperature across the thickness by approximately qq·tt/(3·kk). This correction, taken as given here, is the excess of the heated face over the thickness average in the parabolic temperature profile qq·(tt − z)²/(2·kk·tt). All quantities in the theorems are positive.
-/

open Real

namespace FaceTemperatureCorrectionForAThinned

/-- With the flux qq = PP/(π·aa²), the temperature correction qq·tt/(3·kk) equals PP/(2π·kk·tt) times (2/3)·tt²/aa². -/
theorem face_correction_in_terms_of_power (tt kk aa PP : ℝ) (htt : 0 < tt) (hkk : 0 < kk) (haa : 0 < aa) (hPP : 0 < PP) :
    PP / (π * aa ^ 2) * tt / (3 * kk) = PP / (2 * π * kk * tt) * (2 / 3) * tt ^ 2 / aa ^ 2 := by
  field_simp

/-- For the parabolic temperature profile qq·(tt − z)²/(2·kk·tt), the vertical heat flux, −kk times the derivative with respect to z, equals qq·(1 − z/tt). It falls linearly with depth and vanishes at z = tt. -/
theorem parabolic_profile_has_linear_vertical_flux (z tt qq kk : ℝ) (hz : 0 < z) (htt : 0 < tt) (hqq : 0 < qq) (hkk : 0 < kk) :
    (-kk) * deriv (fun z ↦ qq * (tt - z) ^ 2 / (2 * kk * tt)) z = qq * (1 - z / tt) := by
  have hder : HasDerivAt (fun z ↦ qq * (tt - z) ^ 2 / (2 * kk * tt)) _ z :=
    ((((hasDerivAt_id' _).const_sub tt).fun_pow 2).const_mul qq).div_const (2 * kk * tt)
  rw [hder.deriv]
  field_simp
  ring

end FaceTemperatureCorrectionForAThinned
